import Mathlib

/-!
# Evenly spaced toggle schedule of a self-timed ring oscillator

A ring oscillator has Ss identical stages with binary outputs. Link i joins stages i and i+1 and initially holds m_i tokens: 1 if their outputs differ, 0 (a hole) otherwise. The ring holds Ks tokens in total. The nth toggle of stage i waits for toggle n − m_{i−1} of the preceding stage and toggle n − 1 + m_i of the following stage. The evenly spaced trial schedule, with interval Ts between a stage's toggles, places this toggle at

u_i(n) = n·Ts + i·Ks·Ts/Ss − Ts·(m_0 + … + m_{i−1}).

In the theorems, nn is the toggle number n, ii the stage index i, msum the sum m_0 + … + m_{i−1}, mm the initial token count m_i of link i, and usched the scheduled time u_i(n). The theorems are algebraic identities for this schedule, stated for positive real Ts, Ss, Ks, nn, ii, msum and mm.
-/

open Real

namespace EvenlySpacedToggleScheduleOfA

/-- The scheduled time of toggle nn at stage index Ss, where the token sum is Ks, equals its scheduled time at stage index 0, where the token sum is 0. -/
theorem schedule_closes_around_ring (Ts Ss Ks nn : ℝ) (hTs : 0 < Ts) (hSs : 0 < Ss) (hKs : 0 < Ks) (hnn : 0 < nn) :
    nn * Ts + Ss * Ks * Ts / Ss - Ts * Ks = nn * Ts + 0 * Ks * Ts / Ss - Ts * 0 := by
  field_simp
  ring

/-- The scheduled time of toggle nn of stage ii + 1 minus that of toggle nn − mm of the preceding stage ii equals Ks·Ts/Ss. -/
theorem scheduled_forward_waiting_time (Ts Ss Ks nn ii msum mm : ℝ) (hTs : 0 < Ts) (hSs : 0 < Ss) (hKs : 0 < Ks) (hnn : 0 < nn)
    (hii : 0 < ii) (hmsum : 0 < msum) (hmm : 0 < mm) :
    nn * Ts + (ii + 1) * Ks * Ts / Ss - Ts * (msum + mm) - ((nn - mm) * Ts + ii * Ks * Ts / Ss - Ts * msum) = Ks * Ts / Ss := by
  ring

/-- The scheduled time of toggle nn of stage ii minus that of toggle nn − 1 + mm of the following stage ii + 1 equals (Ss − Ks)·Ts/Ss. -/
theorem scheduled_reverse_waiting_time (Ts Ss Ks nn ii msum mm usched : ℝ) (hTs : 0 < Ts) (hSs : 0 < Ss) (hKs : 0 < Ks)
    (hnn : 0 < nn) (hii : 0 < ii) (hmsum : 0 < msum) (hmm : 0 < mm)
    (eusched : usched = nn * Ts + ii * Ks * Ts / Ss - Ts * msum) :
    usched - ((nn - 1 + mm) * Ts + (ii + 1) * Ks * Ts / Ss - Ts * (msum + mm)) = (Ss - Ks) * Ts / Ss := by
  subst eusched
  field_simp
  ring

end EvenlySpacedToggleScheduleOfA
